import Mathlib

/-!
# Kinetic energy and wave frequency under a homogeneous diagonal strain

A periodic cell is strained along the path ε = t·u, where t is the strain parameter and u = diag(u1, u2, u3). Lengths along axis i scale by 1 + t·ui, so momenta and wave vectors scale by its inverse. For a particle of mass ms, p1, p2, p3 are its momentum components in the unstrained cell. For a lattice wave, they are the components of its unstrained wave vector, with unit direction e. The wave's speed is assumed unaffected by strain, so its frequency ω is proportional to the wave vector's length, and its strain response is g = −d ln ω/dt. Directions are assumed isotropic, and the averages of ex², ex⁴ and ex²ey² are taken as 1/3, 1/5 and 1/15. The theorems take ms, p1, p2, p3, u1, u2, u3 to be positive. Derivatives are with respect to t, at t = 0.
-/

open Real

namespace KineticEnergyAndWaveFrequencyUnder

/-- At zero strain, the derivative of a particle's kinetic energy with respect to t is −(u1·p1² + u2·p2² + u3·p3²)/ms. -/
theorem kinetic_energy_strain_derivative (p1 p2 p3 ms u1 u2 u3 : ℝ) (hp1 : 0 < p1) (hp2 : 0 < p2) (hp3 : 0 < p3) (hms : 0 < ms)
    (hu1 : 0 < u1) (hu2 : 0 < u2) (hu3 : 0 < u3) (hne : (1 + 0 * u1) ^ 2 ≠ 0)
    (hne1 : (1 + 0 * u2) ^ 2 ≠ 0) (hne2 : (1 + 0 * u3) ^ 2 ≠ 0) :
    deriv (fun t ↦ (p1 ^ 2 / (1 + t * u1) ^ 2 + p2 ^ 2 / (1 + t * u2) ^ 2 + p3 ^ 2 / (1 + t * u3) ^ 2) / (2 * ms)) 0 = (-(u1 * p1 ^ 2 + u2 * p2 ^ 2 + u3 * p3 ^ 2)) / ms := by
  have hder : HasDerivAt (fun t ↦ (p1 ^ 2 / (1 + t * u1) ^ 2 + p2 ^ 2 / (1 + t * u2) ^ 2 + p3 ^ 2 / (1 + t * u3) ^ 2) / (2 * ms)) _ 0 :=
    ((((hasDerivAt_const _ (p1 ^ 2)).fun_div ((((hasDerivAt_id' _).mul_const u1).const_add 1).fun_pow 2) (by positivity)).fun_add ((hasDerivAt_const _ (p2 ^ 2)).fun_div ((((hasDerivAt_id' _).mul_const u2).const_add 1).fun_pow 2) (by positivity))).fun_add ((hasDerivAt_const _ (p3 ^ 2)).fun_div ((((hasDerivAt_id' _).mul_const u3).const_add 1).fun_pow 2) (by positivity))).div_const (2 * ms)
  rw [hder.deriv]
  ring

/-- At zero strain, the derivative with respect to t of minus the logarithm of the strained wave vector's length is (u1·p1² + u2·p2² + u3·p3²)/(p1² + p2² + p3²), which is e·u·e. -/
theorem neg_log_wave_vector_length_strain_derivative (p1 p2 p3 u1 u2 u3 : ℝ) (hp1 : 0 < p1) (hp2 : 0 < p2) (hp3 : 0 < p3) (hu1 : 0 < u1)
    (hu2 : 0 < u2) (hu3 : 0 < u3) (hne : (1 + 0 * u1) ^ 2 ≠ 0) (hne1 : (1 + 0 * u2) ^ 2 ≠ 0)
    (hne2 : (1 + 0 * u3) ^ 2 ≠ 0) :
    deriv (fun t ↦ (-log (p1 ^ 2 / (1 + t * u1) ^ 2 + p2 ^ 2 / (1 + t * u2) ^ 2 + p3 ^ 2 / (1 + t * u3) ^ 2)) / 2) 0 = (u1 * p1 ^ 2 + u2 * p2 ^ 2 + u3 * p3 ^ 2) / (p1 ^ 2 + p2 ^ 2 + p3 ^ 2) := by
  have hder : HasDerivAt (fun t ↦ (-log (p1 ^ 2 / (1 + t * u1) ^ 2 + p2 ^ 2 / (1 + t * u2) ^ 2 + p3 ^ 2 / (1 + t * u3) ^ 2)) / 2) _ 0 :=
    (((((hasDerivAt_const _ (p1 ^ 2)).fun_div ((((hasDerivAt_id' _).mul_const u1).const_add 1).fun_pow 2) (by positivity)).fun_add ((hasDerivAt_const _ (p2 ^ 2)).fun_div ((((hasDerivAt_id' _).mul_const u2).const_add 1).fun_pow 2) (by positivity))).fun_add ((hasDerivAt_const _ (p3 ^ 2)).fun_div ((((hasDerivAt_id' _).mul_const u3).const_add 1).fun_pow 2) (by positivity))).log (by positivity)).fun_neg.div_const 2
  rw [hder.deriv]
  ring

/-- The mean square of e·u·e minus its squared mean, written with the isotropic averages 1/5, 1/15 and 1/3, equals (2/15)·[tr(u²) − (tr u)²/3]. -/
theorem directional_variance_of_strain_response_from_moments (u1 u2 u3 : ℝ) (hu1 : 0 < u1) (hu2 : 0 < u2) (hu3 : 0 < u3) :
    (u1 ^ 2 + u2 ^ 2 + u3 ^ 2) / 5 + 2 * (u1 * u2 + u1 * u3 + u2 * u3) / 15 - (u1 + u2 + u3) ^ 2 / 9 = 2 / 15 * (u1 ^ 2 + u2 ^ 2 + u3 ^ 2 - (u1 + u2 + u3) ^ 2 / 3) := by
  ring

end KineticEnergyAndWaveFrequencyUnder
